import Mathlib

/-!
# Effective shear viscosities of a lamellar film in two orientations

A lamellar block copolymer film is sheared steadily between a fixed substrate and a moving flat pad. Its layers are incompressible Newtonian liquids with flat interfaces, there is no slip at interfaces or faces, and no pressure gradient drives the flow. A and B are the viscosities of the two kinds of layer, f is the volume fraction of the layers with viscosity A, and a = √A and b = √B are the square roots of the viscosities.

The effective viscosity is the mean shear stress at the pad divided by the pad velocity per film thickness. With the layer normal along the velocity gradient (parallel orientation) it is 1/(f/A + (1 − f)/B). With the layer normal along the vorticity (perpendicular orientation) it is f·A + (1 − f)·B. Both expressions are taken as given here.
-/

open Real

namespace EffectiveShearViscositiesOfALamellar

/-- The effective viscosity of the perpendicular orientation minus that of the parallel orientation equals f(1 − f)(A − B)² divided by f·B + (1 − f)·A. -/
theorem perpendicular_sub_parallel_viscosity (A B f : ℝ) (hA : 0 < A) (hB : 0 < B) (hf : 0 < f) (hne : f / A + (1 - f) / B ≠ 0)
    (hne1 : f * B + (1 - f) * A ≠ 0) :
    f * A + (1 - f) * B - 1 / (f / A + (1 - f) / B) = f * (1 - f) * (A - B) ^ 2 / (f * B + (1 - f) * A) := by
  grind

/-- The ratio of the perpendicular to the parallel effective viscosity, written as the perpendicular viscosity times the reciprocal of the parallel one, equals 1 + f(1 − f)(A − B)²/(A·B). -/
theorem perpendicular_to_parallel_viscosity_ratio (A B f : ℝ) (hA : 0 < A) (hB : 0 < B) (hf : 0 < f) :
    (f * A + (1 - f) * B) * (f / A + (1 - f) / B) = 1 + f * (1 - f) * (A - B) ^ 2 / (A * B) := by
  field_simp
  ring

/-- For layer viscosities a² and b², subtracting the difference of the two effective viscosities from (a − b)² leaves (a − b)²(f(a + b) − a)² divided by f·b² + (1 − f)·a². -/
theorem sq_sqrt_difference_sub_viscosity_difference (f a b : ℝ) (hf : 0 < f) (ha : 0 < a) (hb : 0 < b)
    (hne : f * b ^ 2 + (1 - f) * a ^ 2 ≠ 0) :
    (a - b) ^ 2 - f * (1 - f) * (a ^ 2 - b ^ 2) ^ 2 / (f * b ^ 2 + (1 - f) * a ^ 2) = (a - b) ^ 2 * (f * (a + b) - a) ^ 2 / (f * b ^ 2 + (1 - f) * a ^ 2) := by
  grind

end EffectiveShearViscositiesOfALamellar
